# The Hartree–Fock energy derivative at a Roothaan solution, without orbital derivatives

Let $C$ hold the occupied orbitals in a finite real basis with overlap matrix $S$, and let $P=CC^T$. Let $h$ be the core Hamiltonian and $g$ the two-electron tensor, which contains both Coulomb and exchange terms; spin factors are absorbed in $h$ and $g$. The electronic energy is

$$E=\operatorname{tr}(Ph)+\tfrac12\sum_{pqrs}P_{pq}P_{rs}g_{pqrs}.$$

Suppose $h,S,g,C$ are differentiable at $x$ and $C^TSC=1$ near $x$. Suppose also that at $x$ the matrices $h$ and $S$ are symmetric, $g_{pqrs}=g_{rspq}$, $g_{pqrs}=g_{qprs}$, and $FC=SCe$, where $F_{pq}=h_{pq}+\sum_{rs}g_{pqrs}P_{rs}$ is the Fock matrix and $e$ a square matrix. Then

$$E'=\operatorname{tr}(Ph')+\tfrac12\sum_{pqrs}P_{pq}P_{rs}g'_{pqrs}-\operatorname{tr}(CeC^TS').$$

When $x$ is a nuclear coordinate and the orbitals stay self-consistent near $x$, this is the electronic part of the corresponding component of the energy gradient in a finite basis, and the force component is minus the full derivative. The derivative of the nuclear repulsion is added separately.

## Matrices, density and energy

The basis functions are indexed by `n` and the occupied orbitals by `m`, both arbitrary finite types.

```lean
import Mathlib

open Matrix Topology

namespace HartreeFockGradient

noncomputable section

variable {n m k : Type*} [Fintype n] [Fintype m]
```

A prime means an entrywise derivative with respect to the single real coordinate.

```lean
/-- The matrix path `A` has the entrywise derivative `A'` at the coordinate `x`. -/
def HasMatrixDerivAt (A : ℝ → Matrix m k ℝ) (A' : Matrix m k ℝ) (x : ℝ) : Prop :=
  ∀ i j, HasDerivAt (fun t => A t i j) (A' i j) x
```

The density carries no occupation factor: $P=CC^T$.

```lean
/-- The density matrix `P = C Cᵀ` of the occupied orbitals. -/
def density (C : Matrix n m ℝ) : Matrix n n ℝ := C * Cᵀ
```

The mean field is $G_{pq}=\sum_{rs}g_{pqrs}P_{rs}$.

```lean
/-- The mean field of the density `P`, with entries `∑ g_pqrs P_rs`. -/
def meanField (g : n → n → n → n → ℝ) (P : Matrix n n ℝ) : Matrix n n ℝ :=
  Matrix.of fun p q => ∑ r, ∑ s, g p q r s * P r s
```

The Fock matrix is $F=h+G$.

```lean
/-- The Fock matrix: core Hamiltonian plus mean field. -/
def fock (h : Matrix n n ℝ) (g : n → n → n → n → ℝ) (P : Matrix n n ℝ) : Matrix n n ℝ :=
  h + meanField g P
```

Exchange belongs in $g$, and spin factors belong in both $h$ and $g$. For a closed shell with spatial orbitals and real integrals $(pq|rs)$, take $h$ to be twice the usual core matrix and $g_{pqrs}=4(pq|rs)-(ps|rq)-(pr|sq)$; then $F$ and $e$ are twice their usual values. Exchange is written here in symmetrised form because the theorem assumes $g_{pqrs}=g_{qprs}$. Since $P$ is symmetric, this leaves the energy unchanged.

```lean
/-- The Hartree-Fock energy `tr(Ph) + (1/2) ∑ P_pq P_rs g_pqrs`. -/
def energy (h : Matrix n n ℝ) (g : n → n → n → n → ℝ) (P : Matrix n n ℝ) : ℝ :=
  trace (P * h) + (1 / 2 : ℝ) * ∑ p, ∑ q, ∑ r, ∑ s, P p q * P r s * g p q r s
```

## Differentiating the energy along a density path

For matrix products, $(AB)'=A'B+AB'$, with the order of the factors kept. The proof applies the scalar product rule to each term of the sum defining an entry.

```lean
/-- The product rule for matrix paths, with the order of the factors kept. -/
theorem HasMatrixDerivAt.mul {l : Type*} {A : ℝ → Matrix l m ℝ} {B : ℝ → Matrix m k ℝ}
    {A' : Matrix l m ℝ} {B' : Matrix m k ℝ} {x : ℝ}
    (hA : HasMatrixDerivAt A A' x) (hB : HasMatrixDerivAt B B' x) :
    HasMatrixDerivAt (fun t => A t * B t) (A' * B x + A x * B') x := by
  intro i j
  simp only [Matrix.mul_apply, Matrix.add_apply, ← Finset.sum_add_distrib]
  exact HasDerivAt.fun_sum fun a _ => (hA i a).fun_mul (hB a j)
```

The pairs $(p,q)$ and $(r,s)$ are summation labels, so $\sum f_{pqrs}=\sum f_{rspq}$. In Lean this is an exchange of two sums over pairs.

```lean
/-- A sum over two index pairs is unchanged when the pairs are exchanged. -/
theorem sum_swap_pairs (f : n → n → n → n → ℝ) :
    ∑ p, ∑ q, ∑ r, ∑ s, f p q r s = ∑ p, ∑ q, ∑ r, ∑ s, f r s p q := by
  simpa only [Fintype.sum_prod_type] using
    Finset.sum_comm (s := Finset.univ) (t := Finset.univ)
      (f := fun a b : n × n => f a.1 a.2 b.1 b.2)
```

Differentiating $E$ gives

$$E'=\operatorname{tr}(P'h)+\operatorname{tr}(Ph')+\tfrac12\sum(P'_{pq}P_{rs}+P_{pq}P'_{rs})g_{pqrs}+\tfrac12\sum P_{pq}P_{rs}g'_{pqrs}.$$

By $g_{pqrs}=g_{rspq}$ the two density responses are equal (`hB`). Together they give $\sum P'_{pq}G_{pq}$, which is $\operatorname{tr}(P'G)$ because $g_{pqrs}=g_{qprs}$ makes $G$ symmetric (`hA`). Hence

$$E'=\operatorname{tr}(Ph')+\tfrac12\sum P_{pq}P_{rs}g'_{pqrs}+\operatorname{tr}(P'F).$$

The first two terms are the energy expression with $h',g'$ in place of $h,g$, written `energy h' g' (P x)`. The final `linear_combination` combines the two identities.

```lean
/-- Along a differentiable density path, and for a two-electron tensor symmetric under exchange of
its index pairs and within the first pair, the energy derivative is the energy expression with
differentiated integrals plus the trace of the density response with the Fock matrix. -/
theorem hasDerivAt_energy {h P : ℝ → Matrix n n ℝ} {g : ℝ → n → n → n → n → ℝ}
    {h' P' : Matrix n n ℝ} {g' : n → n → n → n → ℝ} {x : ℝ}
    (dh : HasMatrixDerivAt h h' x) (dP : HasMatrixDerivAt P P' x)
    (dg : ∀ p q r s, HasDerivAt (fun t => g t p q r s) (g' p q r s) x)
    (hpair : ∀ p q r s, g x p q r s = g x r s p q)
    (hsym : ∀ p q r s, g x p q r s = g x q p r s) :
    HasDerivAt (fun t => energy (h t) (g t) (P t))
      (energy h' g' (P x) + trace (P' * fock (h x) (g x) (P x))) x := by
  have d1 : HasDerivAt (fun t => trace (P t * h t)) (trace (P' * h x + P x * h')) x :=
    HasDerivAt.fun_sum fun i _ => (dP.mul dh) i i
  have d2 : HasDerivAt (fun t => ∑ p, ∑ q, ∑ r, ∑ s, P t p q * P t r s * g t p q r s)
      (∑ p, ∑ q, ∑ r, ∑ s, ((P' p q * P x r s + P x p q * P' r s) * g x p q r s
        + P x p q * P x r s * g' p q r s)) x :=
    HasDerivAt.fun_sum fun p _ => HasDerivAt.fun_sum fun q _ =>
      HasDerivAt.fun_sum fun r _ => HasDerivAt.fun_sum fun s _ =>
        ((dP p q).fun_mul (dP r s)).fun_mul (dg p q r s)
  -- pair symmetry: both density factors respond equally
  have hB : ∑ p, ∑ q, ∑ r, ∑ s, P x p q * P' r s * g x p q r s
      = ∑ p, ∑ q, ∑ r, ∑ s, P' p q * P x r s * g x p q r s := by
    refine (sum_swap_pairs (fun p q r s => P x p q * P' r s * g x p q r s)).trans ?_
    refine Finset.sum_congr rfl fun p _ => Finset.sum_congr rfl fun q _ =>
      Finset.sum_congr rfl fun r _ => Finset.sum_congr rfl fun s _ => ?_
    show P x r s * P' p q * g x r s p q = P' p q * P x r s * g x p q r s
    rw [hpair r s p q]
    ring
  have hA : trace (P' * meanField (g x) (P x))
      = ∑ p, ∑ q, ∑ r, ∑ s, P' p q * P x r s * g x p q r s := by
    simp only [Matrix.trace, Matrix.diag_apply, Matrix.mul_apply, meanField, Matrix.of_apply,
      Finset.mul_sum]
    refine Finset.sum_congr rfl fun p _ => Finset.sum_congr rfl fun q _ =>
      Finset.sum_congr rfl fun r _ => Finset.sum_congr rfl fun s _ => ?_
    rw [hsym q p r s]
    ring
  unfold energy
  refine (d1.fun_add (d2.const_mul (1 / 2 : ℝ))).congr_deriv ?_
  simp only [add_mul, Finset.sum_add_distrib]
  rw [fock, Matrix.mul_add, Matrix.trace_add, Matrix.trace_add]
  linear_combination (1 / 2 : ℝ) * hB - hA
```

## Symmetry of the Fock and multiplier matrices

If $h=h^T$ and $g_{pqrs}=g_{qprs}$, then $F_{qp}=h_{qp}+\sum g_{qprs}P_{rs}=F_{pq}$.

```lean
/-- The Fock matrix is symmetric when the integrals are symmetric within index pairs. -/
theorem fock_isSymm {h : Matrix n n ℝ} {g : n → n → n → n → ℝ} (P : Matrix n n ℝ)
    (hh : h.IsSymm) (hsym : ∀ p q r s, g p q r s = g q p r s) : (fock h g P).IsSymm := by
  ext p q
  show h q p + ∑ r, ∑ s, g q p r s * P r s = h p q + ∑ r, ∑ s, g p q r s * P r s
  rw [hh.apply p q]
  congr 1
  exact Finset.sum_congr rfl fun r _ => Finset.sum_congr rfl fun s _ => by rw [hsym q p r s]
```

Multiplying $FC=SCe$ from the left by $C^T$ and using $C^TSC=1$ gives $e=C^TFC$, so $e^T=C^TF^TC=e$. The symmetry of $e$ is therefore a consequence, and $e$ need not be diagonal.

```lean
/-- For orthonormal orbitals and a symmetric Fock matrix, the multiplier matrix `e` in
`FC = SCe` is symmetric. -/
theorem multiplier_isSymm [DecidableEq m] {F S : Matrix n n ℝ} {C : Matrix n m ℝ}
    {e : Matrix m m ℝ} (hF : F.IsSymm) (hC : Cᵀ * S * C = 1) (hR : F * C = S * C * e) :
    e.IsSymm := by
  have he : e = Cᵀ * F * C := by
    rw [Matrix.mul_assoc, hR, ← Matrix.mul_assoc, ← Matrix.mul_assoc, hC, Matrix.one_mul]
  show eᵀ = e
  rw [he, Matrix.transpose_mul, Matrix.transpose_mul, Matrix.transpose_transpose, hF.eq,
    ← Matrix.mul_assoc]
```

## Trading the orbital response for the overlap derivative

Since $C^TSC$ is constant near $x$,

$$C'^TSC+C^TS'C+C^TSC'=0.$$

The proof computes the derivative of each entry by the product rule and also as that of a constant, then uses uniqueness of the derivative.

```lean
omit [Fintype m] in
/-- Orbitals that stay orthonormal near `x` obey the differentiated orthonormality condition. -/
theorem orthonormality_response [DecidableEq m] {S : ℝ → Matrix n n ℝ} {C : ℝ → Matrix n m ℝ}
    {S' : Matrix n n ℝ} {C' : Matrix n m ℝ} {x : ℝ}
    (dS : HasMatrixDerivAt S S' x) (dC : HasMatrixDerivAt C C' x)
    (hC : ∀ᶠ t in 𝓝 x, (C t)ᵀ * S t * C t = 1) :
    C'ᵀ * S x * C x + (C x)ᵀ * S' * C x + (C x)ᵀ * S x * C' = 0 := by
  have dCt : HasMatrixDerivAt (fun t => (C t)ᵀ) C'ᵀ x := fun i j => dC j i
  rw [← Matrix.add_mul]
  ext i j
  exact (((dCt.mul dS).mul dC) i j).unique
    ((hasDerivAt_const x ((1 : Matrix m m ℝ) i j)).congr_of_eventuallyEq
      (hC.mono fun t ht => congrFun (congrFun ht i) j))
```

The density response is $P'=C'C^T+CC'^T$. By cyclicity and the Roothaan equation,

$$\operatorname{tr}(CC'^TF)=\operatorname{tr}(C'^TFC)=\operatorname{tr}(C'^TSCe).$$

Transposition shows that $\operatorname{tr}(C'C^TF)$ has the same value, so $\operatorname{tr}(P'F)=2\operatorname{tr}(C'^TSCe)$. Now multiply the differentiated orthonormality condition by $e$ and take the trace. Its first and third terms agree by transposition, since $S$ and $e$ are symmetric, and therefore

$$2\operatorname{tr}(C'^TSCe)=-\operatorname{tr}(C^TS'Ce)=-\operatorname{tr}(CeC^TS').$$

In the code, `a` and `b` treat the two halves of $P'$, `c` is the traced condition, and `d` and `f` are the remaining trace identities.

```lean
/-- The Roothaan equation and the differentiated orthonormality condition turn the
density-response term into a trace with the overlap derivative. -/
theorem trace_density_response {F S S' : Matrix n n ℝ} {C C' : Matrix n m ℝ}
    {e : Matrix m m ℝ} (hF : F.IsSymm) (hS : S.IsSymm) (he : e.IsSymm)
    (hR : F * C = S * C * e)
    (ho : C'ᵀ * S * C + Cᵀ * S' * C + Cᵀ * S * C' = 0) :
    trace ((C' * Cᵀ + C * C'ᵀ) * F) = -trace (C * e * Cᵀ * S') := by
  have a : trace (C * C'ᵀ * F) = trace (C'ᵀ * S * C * e) := by
    rw [Matrix.mul_assoc C, Matrix.trace_mul_comm C (C'ᵀ * F), Matrix.mul_assoc C'ᵀ F C, hR,
      ← Matrix.mul_assoc, ← Matrix.mul_assoc]
  have b : trace (C' * Cᵀ * F) = trace (C * C'ᵀ * F) := by
    rw [← Matrix.trace_transpose (C' * Cᵀ * F), Matrix.transpose_mul, Matrix.transpose_mul,
      Matrix.transpose_transpose, hF.eq, Matrix.trace_mul_comm F (C * C'ᵀ)]
  have c := congrArg (fun M => trace (M * e)) ho
  simp only [Matrix.add_mul, Matrix.trace_add, Matrix.zero_mul, Matrix.trace_zero] at c
  have d : trace (Cᵀ * S * C' * e) = trace (C'ᵀ * S * C * e) := by
    rw [← Matrix.trace_transpose (Cᵀ * S * C' * e), Matrix.transpose_mul, Matrix.transpose_mul,
      Matrix.transpose_mul, Matrix.transpose_transpose, hS.eq, he.eq,
      Matrix.trace_mul_comm e (C'ᵀ * (S * C)), ← Matrix.mul_assoc]
  have f : trace (C * e * Cᵀ * S') = trace (Cᵀ * S' * C * e) := by
    rw [Matrix.mul_assoc (C * e) Cᵀ S', Matrix.trace_mul_comm (C * e) (Cᵀ * S'),
      ← Matrix.mul_assoc]
  rw [Matrix.add_mul, Matrix.trace_add, b, a, f]
  linarith
```

## The gradient formula

Substituting this value of $\operatorname{tr}(P'F)$ into the energy derivative gives the result. In Lean, `hC` requires orthonormality in a neighbourhood of $x$, while `hR` requires the Roothaan equation only at $x$. The solution may be any stationary one, not necessarily a minimum. If the equation also holds at nearby coordinates, the derivative is that of the self-consistent energy along this branch. The existence of a differentiable orbital path is assumed through `dC`; its derivative $C'$ does not appear in the answer.

```lean
/-- The Hartree-Fock gradient: at a solution of the Roothaan equation the energy derivative
needs only the derivatives of the integrals and of the overlap, not those of the orbitals. -/
theorem hartreeFock_gradient [DecidableEq m] {h S : ℝ → Matrix n n ℝ}
    {g : ℝ → n → n → n → n → ℝ} {C : ℝ → Matrix n m ℝ} {h' S' : Matrix n n ℝ}
    {g' : n → n → n → n → ℝ} {C' : Matrix n m ℝ} {e : Matrix m m ℝ} {x : ℝ}
    (dh : HasMatrixDerivAt h h' x) (dS : HasMatrixDerivAt S S' x)
    (dg : ∀ p q r s, HasDerivAt (fun t => g t p q r s) (g' p q r s) x)
    (dC : HasMatrixDerivAt C C' x)
    (hh : (h x).IsSymm) (hS : (S x).IsSymm)
    (hpair : ∀ p q r s, g x p q r s = g x r s p q)
    (hsym : ∀ p q r s, g x p q r s = g x q p r s)
    (hC : ∀ᶠ t in 𝓝 x, (C t)ᵀ * S t * C t = 1)
    (hR : fock (h x) (g x) (density (C x)) * C x = S x * C x * e) :
    HasDerivAt (fun t => energy (h t) (g t) (density (C t)))
      (trace (density (C x) * h')
        + (1 / 2 : ℝ) * ∑ p, ∑ q, ∑ r, ∑ s,
            density (C x) p q * density (C x) r s * g' p q r s
        - trace (C x * e * (C x)ᵀ * S')) x := by
  have dCt : HasMatrixDerivAt (fun t => (C t)ᵀ) C'ᵀ x := fun i j => dC j i
  have dP : HasMatrixDerivAt (fun t => density (C t)) (C' * (C x)ᵀ + C x * C'ᵀ) x :=
    dC.mul dCt
  have hF := fock_isSymm (density (C x)) hh hsym
  have he := multiplier_isSymm hF hC.self_of_nhds hR
  refine (hasDerivAt_energy dh dP dg hpair hsym).congr_deriv ?_
  rw [trace_density_response hF hS he hR (orthonormality_response dS dC hC), energy,
    ← sub_eq_add_neg]
```

With one basis function and one occupied orbital, all matrices are numbers. Then $C^2=1/S$, $P=1/S$ and $e=(h+g/S)/S$, and the formula reads

$$E'=\frac{h'}{S}+\frac{g'}{2S^2}-\left(\frac{h}{S^2}+\frac{g}{S^3}\right)S',$$

which is the direct derivative of $E=h/S+g/(2S^2)$.

## A model with constant $h$ and $g$ and slope 2

Take two basis functions, the first with a norm that depends on the coordinate $t$: $S(t)=\operatorname{diag}(e^{2t},1)$. Here $e^{2t}$ is the exponential function and has nothing to do with the multiplier matrix $e$.

```lean
/-- A two-function overlap matrix whose first diagonal entry varies with the coordinate. -/
def modelOverlap (t : ℝ) : Matrix (Fin 2) (Fin 2) ℝ := !![Real.exp (2 * t), 0; 0, 1]
```

The occupied orbital $C(t)=(e^{-t},0)^T$ compensates for the changing norm.

```lean
/-- One occupied orbital on the first basis function. -/
def modelOrbital (t : ℝ) : Matrix (Fin 2) (Fin 1) ℝ := !![Real.exp (-t); 0]
```

The core Hamiltonian is $h=\operatorname{diag}(-2,1)$.

```lean
/-- A constant diagonal core Hamiltonian. -/
def modelCore : Matrix (Fin 2) (Fin 2) ℝ := !![-2, 0; 0, 1]
```

The two-electron tensor is $g_{pqrs}=\delta_{pq}\delta_{rs}$. Both $h$ and $g$ are prescribed for simple arithmetic, not computed from basis functions. Merely rescaling an actual basis function would change $h$ and $g$ as well and leave the energy unchanged.

```lean
/-- The constant two-electron tensor `δ_pq δ_rs`. -/
def modelRepulsion (p q r s : Fin 2) : ℝ :=
  (if p = q then 1 else 0) * (if r = s then 1 else 0)
```

Orthonormality holds because $e^{-t}e^{2t}e^{-t}=1$. At $t=0$, $P=\operatorname{diag}(1,0)$ and $G$ is the identity, so $F=\operatorname{diag}(-1,2)$ and $FC=-SC$. The multiplier is $-1$.

```lean
/-- The two-function model has symmetric integrals, orthonormal orbitals at every coordinate,
and solves the Roothaan equation at coordinate zero with multiplier `-1`. -/
theorem hartreeFock_gradient_witness :
    modelCore.IsSymm ∧ (modelOverlap 0).IsSymm ∧
    (∀ p q r s, modelRepulsion p q r s = modelRepulsion r s p q) ∧
    (∀ p q r s, modelRepulsion p q r s = modelRepulsion q p r s) ∧
    (∀ t, (modelOrbital t)ᵀ * modelOverlap t * modelOrbital t = 1) ∧
    fock modelCore modelRepulsion (density (modelOrbital 0)) * modelOrbital 0
      = modelOverlap 0 * modelOrbital 0 * !![(-1 : ℝ)] := by
  refine ⟨?_, ?_, ?_, ?_, ?_, ?_⟩
  · ext i j
    fin_cases i <;> fin_cases j <;> simp [modelCore]
  · ext i j
    fin_cases i <;> fin_cases j <;> simp [modelOverlap]
  · intro p q r s
    simp only [modelRepulsion]
    ring
  · intro p q r s
    by_cases h : p = q
    · subst h
      rfl
    · simp [modelRepulsion, h, Ne.symm h]
  · intro t
    have key : Real.exp (-t) * Real.exp (2 * t) * Real.exp (-t) = 1 := by
      rw [← Real.exp_add, ← Real.exp_add, show -t + 2 * t + -t = 0 by ring, Real.exp_zero]
    ext i j
    fin_cases i
    fin_cases j
    simpa [modelOrbital, modelOverlap, Matrix.mul_apply, Fin.sum_univ_succ] using key
  · ext i j
    fin_cases i <;> fin_cases j <;>
      norm_num [fock, meanField, density, modelCore, modelRepulsion, modelOrbital,
        modelOverlap, Matrix.mul_apply, Fin.sum_univ_succ] <;>
      norm_num [Matrix.vecHead, Matrix.vecTail]
```

Here $h'=0$, $g'=0$ and $S'(0)=\operatorname{diag}(2,0)$, so the formula gives $E'(0)=-(-1)\cdot2=2$. Directly, $E(t)=-2e^{-2t}+\tfrac12e^{-4t}$ has slope $4-2=2$ at zero. The whole slope comes from the overlap term, and leaving that term out would give zero slope. The Lean proof obtains the value by applying the gradient theorem to this model.

```lean
/-- In the two-function model the core Hamiltonian and the two-electron tensor are constant,
yet the energy has slope `2` at coordinate zero. -/
theorem overlap_term_needed :
    HasDerivAt (fun t => energy modelCore modelRepulsion (density (modelOrbital t))) 2 0 := by
  obtain ⟨hh, hS, hpair, hsym, hC, hR⟩ := hartreeFock_gradient_witness
  have k1 : HasDerivAt (fun t : ℝ => Real.exp (-t)) (-1) 0 :=
    ((hasDerivAt_id' (0 : ℝ)).fun_neg.exp).congr_deriv (by simp)
  have k2 : HasDerivAt (fun t : ℝ => Real.exp (2 * t)) 2 0 :=
    (((hasDerivAt_id' (0 : ℝ)).const_mul 2).exp).congr_deriv (by simp)
  have dC : HasMatrixDerivAt modelOrbital !![-1; 0] 0 := by
    intro i j
    fin_cases i <;> fin_cases j
    · exact k1
    · exact hasDerivAt_const (0 : ℝ) (0 : ℝ)
  have dS : HasMatrixDerivAt modelOverlap !![2, 0; 0, 0] 0 := by
    intro i j
    fin_cases i <;> fin_cases j
    · exact k2
    · exact hasDerivAt_const (0 : ℝ) (0 : ℝ)
    · exact hasDerivAt_const (0 : ℝ) (0 : ℝ)
    · exact hasDerivAt_const (0 : ℝ) (1 : ℝ)
  have dh : HasMatrixDerivAt (fun _ => modelCore) 0 0 :=
    fun i j => hasDerivAt_const (0 : ℝ) (modelCore i j)
  -- only the overlap term of the gradient survives
  refine (hartreeFock_gradient (g := fun _ => modelRepulsion) (g' := fun _ _ _ _ => 0)
    dh dS (fun p q r s => hasDerivAt_const (0 : ℝ) (modelRepulsion p q r s)) dC hh hS
    hpair hsym (Filter.Eventually.of_forall hC) hR).congr_deriv ?_
  norm_num [modelOrbital, Matrix.trace_fin_two, Matrix.mul_apply, Fin.sum_univ_succ]
  norm_num [Matrix.vecMul, dotProduct, Matrix.mul_apply, Matrix.transpose_apply,
    Fin.sum_univ_succ, Matrix.vecHead, Matrix.vecTail]

end

end HartreeFockGradient
```

```lean
#print axioms HartreeFockGradient.hartreeFock_gradient
#print axioms HartreeFockGradient.overlap_term_needed
```

```
'HartreeFockGradient.hartreeFock_gradient' depends on axioms: [propext, Classical.choice, Quot.sound]
'HartreeFockGradient.overlap_term_needed' depends on axioms: [propext, Classical.choice, Quot.sound]
```
